import Mathlib

/-!
# Coil loss in an inductive plasma source with electron inertia

An inductive plasma source is modelled as a linear transformer driven at angular frequency ω, with coupling coefficient k and unloaded coil quality factor Q. The secondary is a uniform plasma loop with resistance R_p, geometric inductance L_g and electron inertial inductance L_e = R_p/ν, where ν is the constant electron collision frequency. Ion and displacement currents are neglected.

The inertia parameter is a = ω/ν, and the scaled plasma resistance is r = R_p/(ωL_g). The theorems take as given that the coil loss per unit of plasma power is g(r)/(k²Q), with the scaled loss g(r) = (1 + a²)r + 2a + 1/r. Their left sides are g at particular values of r. The symbol x is the ratio R_p/R_p*, where R_p* = ωL_g/√(1 + a²) is the loss-minimizing resistance, so that r = x/√(1 + a²).
-/

open Real

namespace CoilLossInAnInductivePlasma

/-- For a > 0 and x > 0, when the plasma resistance is x times R_p*, so that r = x/√(1 + a²), the scaled coil loss g equals √(1 + a²)(x + 1/x) + 2a. -/
theorem scaled_loss_at_mismatched_resistance (a x : ℝ) (ha : 0 < a) (hx : 0 < x) :
    (1 + a ^ 2) * (x / √(1 + a ^ 2)) + 2 * a + 1 / (x / √(1 + a ^ 2)) = √(1 + a ^ 2) * (x + 1 / x) + 2 * a := by
  grind

/-- For a > 0 and a ≠ 1, the expression g at r = 1/(1 − a) equals 2/(1 − a). For a < 1 this is the scaled coil loss at the plasma resistance that satisfies R_p = ω(L_g + L_e). -/
theorem scaled_loss_under_lumped_inductance_rule (a : ℝ) (ha : 0 < a) (hne : 1 - a ≠ 0) (hne1 : 1 / (1 - a) ≠ 0) :
    (1 + a ^ 2) * (1 / (1 - a)) + 2 * a + 1 / (1 / (1 - a)) = 2 / (1 - a) := by
  field_simp
  ring

end CoilLossInAnInductivePlasma
